import Mathlib

/-!
# Dicke superradiance: the single-shot pulse and the waiting-time factors

N initially excited two-level atoms emit into a strongly damped resonant cavity. With n atoms excited, the next photon follows after an independent exponential wait at the rate Γn(N+1−n), where Γ is the Purcell rate. For large N, the main part of one run follows the rate equation −dn/dt = Γn(N+1−n).

In the first theorem, M is the atom number N, treated as real, t is the time, and a is the delay on which the pulse is centred. Both times are in units of 1/Γ.

In the second theorem, a stands instead for the photon number k, and b for N+1−k, so a+b = N+1. The Laplace variable s is conjugate to Λτ, where Λ = (N+1)Γ and τ is the wait for photon k. Averaged over runs, exp(−sΛτ) equals 1/(1+s/a+s/b).
-/

open Real

namespace DickeSuperradianceTheSingleShotPulse

/-- For positive M, a and t, the number of excited atoms n(t) = (M+1)/(1+exp((M+1)(t−a))) satisfies the rate equation −dn/dt = n(M+1−n). -/
theorem logistic_excitation_solves_rate_equation (a t M : ℝ) (ha : 0 < a) (ht : 0 < t) (hM : 0 < M) :
    -deriv (fun t ↦ (M + 1) / (1 + exp ((M + 1) * (t - a)))) t = (M + 1) / (1 + exp ((M + 1) * (t - a))) * (M + 1 - (M + 1) / (1 + exp ((M + 1) * (t - a)))) := by
  have hder : HasDerivAt (fun t ↦ (M + 1) / (1 + exp ((M + 1) * (t - a)))) _ t :=
    (hasDerivAt_const _ (M + 1)).fun_div ((((hasDerivAt_id' _).sub_const a).const_mul (M + 1)).exp.const_add 1) (by positivity)
  rw [hder.deriv]
  field_simp
  ring

/-- For positive a, b and s, the Laplace factor 1/(1+s/a+s/b) of one wait, divided by the product of 1/(1+s/a) and 1/(1+s/b), equals 1 + s²/(ab+s(a+b)). -/
theorem wait_laplace_factor_ratio (a b s : ℝ) (ha : 0 < a) (hb : 0 < b) (hs : 0 < s) :
    (1 + s / a) * (1 + s / b) / (1 + s / a + s / b) = 1 + s ^ 2 / (a * b + s * (a + b)) := by
  field_simp
  ring

end DickeSuperradianceTheSingleShotPulse
